import Mathlib

/-!
# Depolarisation and accelerator coverage in copper electrodeposition

Copper is deposited at constant current on a flat electrode whose surface changes from suppressed to accelerated. The uniformly suppressed and the uniformly accelerated electrode each obey a cathodic Tafel law. At the same current density z, their overpotential magnitudes in units of RT/F are log(z/a)/p and log(z/b)/q. Here a and b are the Tafel prefactors (current densities) of the suppressed and the accelerated surface, and p and q are their transfer coefficients. The depolarisation is the first magnitude minus the second.

Each suppressed site becomes accelerated with constant probability 1/g per unit time, and accelerated sites stay accelerated. The time since the accelerator began to act is x, g is the time constant of the conversion, and the accelerated area fraction is 1 − exp(−x/g), starting from zero.
-/

open Real

namespace DepolarisationAndAcceleratorCoverageInCopper

/-- The derivative of the depolarisation, in units of RT/F, with respect to the logarithm of the current density is the reciprocal transfer coefficient of the suppressed surface minus that of the accelerated surface. -/
theorem depolarisation_derivative_wrt_log_current (z a b p q : ℝ) (hz : 0 < z) (ha : 0 < a) (hb : 0 < b) (hp : 0 < p) (hq : 0 < q) :
    z * deriv (fun z ↦ log (z / a) / p - log (z / b) / q) z = 1 / p - 1 / q := by
  have hder : HasDerivAt (fun z ↦ log (z / a) / p - log (z / b) / q) _ z :=
    ((((hasDerivAt_id' _).div_const a).log (by positivity)).div_const p).fun_sub ((((hasDerivAt_id' _).div_const b).log (by positivity)).div_const q)
  rw [hder.deriv]
  field_simp

/-- The accelerated area fraction 1 − exp(−x/g) grows at a rate equal to the remaining suppressed fraction divided by the time constant. -/
theorem accelerated_coverage_satisfies_rate_equation (x g : ℝ) (hx : 0 < x) (hg : 0 < g) :
    deriv (fun x ↦ 1 - exp ((-x) / g)) x = (1 - (1 - exp ((-x) / g))) / g := by
  have hder : HasDerivAt (fun x ↦ 1 - exp ((-x) / g)) _ x :=
    ((hasDerivAt_id' _).fun_neg.div_const g).exp.const_sub 1
  rw [hder.deriv]
  ring

end DepolarisationAndAcceleratorCoverageInCopper
